import Mathlib

/-!
# Read disturbance of an SRAM cell: ideal-source waveform and discriminant for a finite bitline

A bitline of capacitance C_B, precharged to the supply voltage U, is connected at time t = 0 through an access resistance R_a to an SRAM storage node of capacitance C. The node starts at 0 and is grounded through a pull-down resistance R_d. Resistances and capacitances are constant and define the rates a = 1/(R_a·C), d = 1/(R_d·C) and b = 1/(R_a·C_B).

If the bitline is treated as an ideal source held at U, which neglects its discharge and overestimates the peak, the node voltage V obeys dV/dt = a(U − V) − d·V. The symbol vw denotes the node voltage at time t in this approximation.

If the bitline floats and discharges, the two voltages are combinations of exponentials exp(−s·t), whose decay rates s solve s² − (a + b + d)s + b·d = 0.
-/

open Real

namespace ReadDisturbanceOfAnSramCell

/-- For t > 0, the waveform vw = U·a/(a + d)·(1 − exp(−(a + d)t)) has the time derivative a(U − vw) − d·vw. It thus satisfies the node equation for a bitline held at U. -/
theorem ideal_source_waveform_solves_node_equation (a d t U vw : ℝ) (ha : 0 < a) (hd : 0 < d) (ht : 0 < t) (hU : 0 < U)
    (evw : vw = U * a / (a + d) * (1 - exp ((-(a + d)) * t))) :
    deriv (fun t ↦ U * a / (a + d) * (1 - exp ((-(a + d)) * t))) t = a * (U - vw) - d * vw := by
  subst evw
  have hder : HasDerivAt (fun t ↦ U * a / (a + d) * (1 - exp ((-(a + d)) * t))) _ t :=
    (((hasDerivAt_id' _).const_mul (-(a + d))).exp.const_sub 1).const_mul (U * a / (a + d))
  rw [hder.deriv]
  field_simp
  ring

/-- The discriminant (a + b + d)² − 4bd of the decay-rate equation for the floating bitline equals (a + d − b)² + 4ab. -/
theorem decay_rate_discriminant_eq_square_plus_four_ab (a b d : ℝ) (ha : 0 < a) (hb : 0 < b) (hd : 0 < d) :
    (a + b + d) ^ 2 - 4 * b * d = (a + d - b) ^ 2 + 4 * a * b := by
  ring

end ReadDisturbanceOfAnSramCell
